import Mathlib

/-!
# Energy cost of adding an electron to a single-electron transistor

A metallic island holds n excess electrons, each of charge −q. Tunnel junctions with capacitances c1 and c2 join it to leads 1 and 2, and a gate couples to it through the capacitance cg; cs is the sum of the three. Ideal voltage sources hold the leads and the gate, and there is no background charge. The gate is at potential w from ground.

In the first two theorems lead 1 is at potential v and lead 2 is grounded. One electron enters the island: p0 and p1 are the island potentials before and after, U0 and U1 the energies stored in the capacitors. For entry from lead 1 or 2, work1 or work2 is the work done by the sources, and dE1 or dE2 is the stored-energy change minus that work. xe stands for cg·w − n·q.

In the last theorem the leads are at v/2 and −v/2.
-/

open Real

namespace EnergyCostOfAddingAnElectron

/-- When one electron enters the island from lead 1, at potential v, the stored energy change minus the source work is (q/cs)·(q/2 − xe + (c2 + cg)·v). -/
theorem energy_cost_of_electron_from_biased_lead (c1 c2 cg q v w n cs p0 U0 p1 U1 work1 dE1 xe : ℝ) (hc1 : 0 < c1) (hc2 : 0 < c2)
    (hcg : 0 < cg) (hq : 0 < q) (hv : 0 < v) (hw : 0 < w) (ecs : cs = c1 + c2 + cg)
    (ep0 : p0 = ((-n) * q + c1 * v + cg * w) / cs)
    (eU0 : U0 = (c1 * (p0 - v) ^ 2 + c2 * p0 ^ 2 + cg * (p0 - w) ^ 2) / 2)
    (ep1 : p1 = ((-(n + 1)) * q + c1 * v + cg * w) / cs)
    (eU1 : U1 = (c1 * (p1 - v) ^ 2 + c2 * p1 ^ 2 + cg * (p1 - w) ^ 2) / 2)
    (ework1 : work1 = v * (c1 * (p0 - p1) - q) + w * cg * (p0 - p1))
    (edE1 : dE1 = U1 - U0 - work1) (exe : xe = cg * w - n * q) :
    dE1 = q / cs * (q / 2 - xe + (c2 + cg) * v) := by
  subst exe edE1 ework1 eU1 ep1 eU0 ep0 ecs
  field_simp
  ring

/-- When one electron enters the island from the grounded lead 2, the stored energy change minus the source work is (q/cs)·(q/2 − xe − c1·v). -/
theorem energy_cost_of_electron_from_grounded_lead (c1 c2 cg q v w n cs p0 U0 p1 U1 work2 dE2 xe : ℝ) (hc1 : 0 < c1) (hc2 : 0 < c2)
    (hcg : 0 < cg) (hq : 0 < q) (hv : 0 < v) (hw : 0 < w) (ecs : cs = c1 + c2 + cg)
    (ep0 : p0 = ((-n) * q + c1 * v + cg * w) / cs)
    (eU0 : U0 = (c1 * (p0 - v) ^ 2 + c2 * p0 ^ 2 + cg * (p0 - w) ^ 2) / 2)
    (ep1 : p1 = ((-(n + 1)) * q + c1 * v + cg * w) / cs)
    (eU1 : U1 = (c1 * (p1 - v) ^ 2 + c2 * p1 ^ 2 + cg * (p1 - w) ^ 2) / 2)
    (ework2 : work2 = v * c1 * (p0 - p1) + w * cg * (p0 - p1)) (edE2 : dE2 = U1 - U0 - work2)
    (exe : xe = cg * w - n * q) :
    dE2 = q / cs * (q / 2 - xe - c1 * v) := by
  subst exe edE2 ework2 eU1 ep1 eU0 ep0 ecs
  field_simp
  ring

/-- With the leads at v/2 and −v/2, a line of constant energy cost for adding an electron from lead 1 has the slope dv/dw = 2·cg/(2·c2 + cg). The slope is computed as minus the ratio of the derivatives of the cost per charge q with respect to w and v. -/
theorem slope_of_constant_cost_line_for_junction_one_symmetric_bias (c1 c2 cg q v w n : ℝ) (hc1 : 0 < c1) (hc2 : 0 < c2) (hcg : 0 < cg) (hq : 0 < q)
    (hv : 0 < v) (hw : 0 < w)
    (hne : deriv (fun v ↦ v / 2 - ((-(n + 1 / 2)) * q + (c1 - c2) * v / 2 + cg * w) / (c1 + c2 + cg)) v ≠ 0) :
    (-deriv (fun w ↦ v / 2 - ((-(n + 1 / 2)) * q + (c1 - c2) * v / 2 + cg * w) / (c1 + c2 + cg)) w) / deriv (fun v ↦ v / 2 - ((-(n + 1 / 2)) * q + (c1 - c2) * v / 2 + cg * w) / (c1 + c2 + cg)) v = 2 * cg / (2 * c2 + cg) := by
  have hder1 : HasDerivAt (fun w ↦ v / 2 - ((-(n + 1 / 2)) * q + (c1 - c2) * v / 2 + cg * w) / (c1 + c2 + cg)) _ w :=
    ((((hasDerivAt_id' _).const_mul cg).const_add ((-(n + 1 / 2)) * q + (c1 - c2) * v / 2)).div_const (c1 + c2 + cg)).const_sub (v / 2)
  have hder2 : HasDerivAt (fun v ↦ v / 2 - ((-(n + 1 / 2)) * q + (c1 - c2) * v / 2 + cg * w) / (c1 + c2 + cg)) _ v :=
    ((hasDerivAt_id' _).div_const 2).fun_sub ((((((hasDerivAt_id' _).const_mul (c1 - c2)).div_const 2).const_add ((-(n + 1 / 2)) * q)).add_const (cg * w)).div_const (c1 + c2 + cg))
  rw [hder1.deriv, hder2.deriv]
  grind

end EnergyCostOfAddingAnElectron
